import Mathlib

/-!
# Water under compressed nitrogen: pressure coefficient of the surface tension and total liquid concentration

Water (1) and nitrogen (2) form a liquid and a gas in equilibrium across a flat interface at fixed temperature T. The liquid concentrations are a1 and a2, and b2 is the nitrogen concentration in the gas. G2 is the adsorption of nitrogen per area, taken at the dividing plane where the adsorption of water is zero. The pressure coefficient of the surface tension γ is dγ/dp = −G2·(a1 − b1)/(a1·b2 − b1·a2), where b1 is the water concentration in the gas, written as 0 below.

The second theorem uses a model: an ideal gas mixture over an ideal liquid mixture, with the same constant molar volume v for both liquid components. Here q is the total pressure, w = v/(RT) and Ex = exp(w·q). The partial pressures y1 and y2 equal mole fraction in the liquid times s1·Ex and s2·Ex, with constant pressures s1 and s2. L1 and L2 are the liquid concentrations times RT.
-/

open Real

namespace WaterUnderCompressedNitrogenPressureCoefficient

/-- If the gas contains no water vapour, the expression for the pressure coefficient of the surface tension reduces to minus the relative adsorption of nitrogen divided by the nitrogen concentration in the gas. -/
theorem pressure_coefficient_of_surface_tension_for_involatile_liquid (a1 a2 b2 G2 : ℝ) (ha1 : 0 < a1) (ha2 : 0 < a2) (hb2 : 0 < b2) (hG2 : 0 < G2)
    (hne : a1 * b2 - 0 * a2 ≠ 0) :
    (-G2) * (a1 - 0) / (a1 * b2 - 0 * a2) = (-G2) / b2 := by
  field_simp
  ring

/-- In the ideal-mixture model, the liquid concentrations of water and nitrogen, each multiplied by RT, add up to RT/v. The total concentration of the liquid is thus the reciprocal of the molar volume. -/
theorem total_liquid_concentration_eq_inverse_molar_volume (q w s1 s2 Ex y2 y1 L1 L2 : ℝ) (hq : 0 < q) (hw : 0 < w) (hs1 : 0 < s1) (hs2 : 0 < s2)
    (hne : s2 - s1 ≠ 0) (eEx : Ex = exp (w * q)) (ey2 : y2 = s2 * (q - s1 * Ex) / (s2 - s1))
    (ey1 : y1 = q - y2) (eL1 : L1 = y1 / (s1 * w * Ex)) (eL2 : L2 = y2 / (s2 * w * Ex)) :
    L1 + L2 = 1 / w := by
  subst eL2 eL1 ey1 ey2 eEx
  field_simp
  ring

end WaterUnderCompressedNitrogenPressureCoefficient
